import Mathlib

/-!
# Fall-off of silane decomposition in a hydrogen carrier

Silane decomposes in the gas phase, SiH₄ → SiH₂ + H₂, by the Lindemann–Hinshelwood mechanism. Collisions with hydrogen activate and deactivate silane, and energised silane decays to the products. Temperature and volume are constant, silane is so dilute that hydrogen is its only collision partner, the products do not recombine, and the energised silane is in a steady state.

The rate coefficients are k1 for activation, kd for deactivation and k2 for decay; m is the number density of hydrogen. The steady-state rate coefficient ku = k1·k2·m/(kd·m + k2) is the rate of product formation divided by the density of non-energised silane. Its high-pressure limit is kil = k1·k2/kd, and its low-pressure form is k1·m. The reduced density is x = kd·m/k2, and ku/kil = x/(1 + x).
-/

open Real

namespace FallOffOfSilaneDecompositionIn

/-- The steady-state rate coefficient ku equals the product of its low-pressure form k1·m and its high-pressure limit kil, divided by their sum. -/
theorem rate_coefficient_from_low_and_high_pressure_limits (k1 kd k2 m kil ku : ℝ) (hk1 : 0 < k1) (hkd : 0 < kd) (hk2 : 0 < k2) (hm : 0 < m)
    (ekil : kil = k1 * k2 / kd) (eku : ku = k1 * k2 * m / (kd * m + k2)) :
    ku = kil * k1 * m / (kil + k1 * m) := by
  subst eku ekil
  field_simp
  ring

/-- The derivative of the reduced rate coefficient x/(1 + x) with respect to the reduced density x is 1/(1 + x)². -/
theorem deriv_reduced_rate_coefficient (x : ℝ) (hx : 0 < x) :
    deriv (fun x ↦ x / (1 + x)) x = 1 / (1 + x) ^ 2 := by
  have hder : HasDerivAt (fun x ↦ x / (1 + x)) _ x :=
    (hasDerivAt_id' _).fun_div ((hasDerivAt_id' _).const_add 1) (by positivity)
  rw [hder.deriv]
  ring

/-- At the hydrogen density kil/k1, the steady-state rate coefficient is half its high-pressure limit. -/
theorem rate_coefficient_at_half_value_density (k1 kd k2 kil : ℝ) (hk1 : 0 < k1) (hkd : 0 < kd) (hk2 : 0 < k2)
    (ekil : kil = k1 * k2 / kd) :
    k1 * k2 * (kil / k1) / (kd * (kil / k1) + k2) = kil / 2 := by
  subst ekil
  field_simp
  ring

/-- The local exponent of the steady-state rate coefficient in the hydrogen density, m · d(ln ku)/dm, is 1/(1 + kd·m/k2). -/
theorem local_density_exponent_of_rate_coefficient (k1 kd k2 m : ℝ) (hk1 : 0 < k1) (hkd : 0 < kd) (hk2 : 0 < k2) (hm : 0 < m) :
    m * deriv (fun m ↦ log (k1 * k2 * m / (kd * m + k2))) m = 1 / (1 + kd * m / k2) := by
  have hder : HasDerivAt (fun m ↦ log (k1 * k2 * m / (kd * m + k2))) _ m :=
    (((hasDerivAt_id' _).const_mul (k1 * k2)).fun_div (((hasDerivAt_id' _).const_mul kd).add_const k2) (by positivity)).log (by positivity)
  rw [hder.deriv]
  field_simp
  ring

end FallOffOfSilaneDecompositionIn
